import Mathlib

/-!
# Transition energy and prefactor in the Lindhard integral of a free electron gas

Independent electrons of mass ms fill a three-dimensional Fermi sphere of radius kf at zero temperature. Their energies are hb²k²/(2·ms), where hb is the reduced Planck constant. A weak potential wave with wave vector q, of magnitude qq, couples the states k and k + q. The density response (Lindhard function) is an integral over the Fermi sphere, evaluated in slices perpendicular to q. The real number u is the component of k along q divided by kf; a slice has area π·kf²·(1 − u²) and thickness kf·du.

The comments use the Fermi velocity v_F = hb·kf/ms, the reduced wave number x = qq/(2·kf), and the density of states at the Fermi level N(0) = ms·kf/(π²·hb²), per unit volume and energy for both spins. The quantities kf, hb, ms and qq are positive. The theorems are two algebraic steps in reducing the integral to one over u.
-/

open Real

namespace TransitionEnergyAndPrefactorInThe

/-- The change in kinetic energy when the wave vector component along q goes from kf·u to kf·u + qq equals hb·qq·v_F·(u + x). -/
theorem transition_energy_in_reduced_variables (kf hb ms qq u : ℝ) (hkf : 0 < kf) (hhb : 0 < hb) (hms : 0 < ms) (hqq : 0 < qq) :
    hb ^ 2 * ((kf * u + qq) ^ 2 - (kf * u) ^ 2) / (2 * ms) = hb * qq * (hb * kf / ms) * (u + qq / (2 * kf)) := by
  field_simp
  ring

/-- The constant in front of the sliced Lindhard integral, 2/(2π)³ times π·kf³/(hb·qq·v_F), equals N(0)/(8x). -/
theorem lindhard_prefactor_eq_density_of_states_div_eight_x (kf hb ms qq : ℝ) (hkf : 0 < kf) (hhb : 0 < hb) (hms : 0 < ms) (hqq : 0 < qq) :
    2 * π * kf ^ 3 / ((2 * π) ^ 3 * hb * qq * (hb * kf / ms)) = ms * kf / (π ^ 2 * hb ^ 2) / (8 * qq / (2 * kf)) := by
  field_simp
  ring

end TransitionEnergyAndPrefactorInThe
